import Mathlib

/-!
# Radical addition and diffusive loss between the plates of a showerhead reactor

Dilute radicals diffuse in an ideal gas at rest between absorbing parallel plates at z = 0 and z = Ls, and add to disilane. The total pressure is ps, the disilane mole fraction xs, and kTs is the Boltzmann constant times the uniform temperature. With addition rate constant ks, the addition frequency is ν = ks·xs·ps/kTs. The diffusion coefficient is Ds = D0s/ps; ks and D0s are assumed independent of pressure and composition. The slowest diffusive loss rate is π²·Ds/Ls². The Damköhler number Dasym is ν divided by this rate; Dasym = 1 defines powder onset.

For uniform generation at rate Gs per volume, with reaction-diffusion length ell = √(Ds/ν), the steady radical density is taken as

n(z) = (Gs·ell²/Ds)·[1 − cosh((z − Ls/2)/ell)/cosh φ],

where φ = Ls/(2·ell). Fluxes follow Fick's law. All parameters are positive.
-/

open Real

namespace RadicalAdditionAndDiffusiveLossBetween

/-- The ratio of the addition frequency to the slowest diffusive loss rate equals ks·xs·(ps·Ls)²/(π²·D0s·kTs), so pressure and gap enter only through their product. -/
theorem damkohler_number_proportional_to_pressure_times_gap_squared (Ls ps ks xs D0s kTs Dasym : ℝ) (hLs : 0 < Ls) (hps : 0 < ps) (hks : 0 < ks)
    (hxs : 0 < xs) (hD0s : 0 < D0s) (hkTs : 0 < kTs)
    (eDasym : Dasym = ks * xs * ps / kTs / (π ^ 2 * (D0s / ps) / Ls ^ 2)) :
    Dasym = ks * xs * (ps * Ls) ^ 2 / (π ^ 2 * D0s * kTs) := by
  subst eDasym
  field_simp

/-- The radical density profile n(z) is zero at the plate z = 0. -/
theorem radical_density_vanishes_at_first_plate (Ls Ds ell Gs : ℝ) (hLs : 0 < Ls) (hDs : 0 < Ds) (hell : 0 < ell) (hGs : 0 < Gs) :
    Gs * ell ^ 2 / Ds * (1 - cosh ((0 - Ls / 2) / ell) / cosh (Ls / (2 * ell))) = 0 := by
  simp only [Real.sinh_eq, Real.cosh_eq, Real.tanh_eq_sinh_div_cosh]
  field_simp
  ring

/-- The radical density profile n(z) is zero at the plate z = Ls. -/
theorem radical_density_vanishes_at_second_plate (Ls Ds ell Gs : ℝ) (hLs : 0 < Ls) (hDs : 0 < Ds) (hell : 0 < ell) (hGs : 0 < Gs) :
    Gs * ell ^ 2 / Ds * (1 - cosh ((Ls - Ls / 2) / ell) / cosh (Ls / (2 * ell))) = 0 := by
  field_simp
  ring

/-- Twice the diffusive flux of radicals into the plate at z = 0, that is 2·Ds·dn/dz there, equals the generation rate per unit plate area, Gs·Ls, times tanh φ/φ. -/
theorem twice_plate_flux_eq_generation_mul_tanh_phi_div_phi (Ls Ds ell Gs : ℝ) (hLs : 0 < Ls) (hDs : 0 < Ds) (hell : 0 < ell) (hGs : 0 < Gs) :
    2 * Ds * deriv (fun z ↦ Gs * ell ^ 2 / Ds * (1 - cosh ((z - Ls / 2) / ell) / cosh (Ls / (2 * ell)))) 0 = Gs * Ls * tanh (Ls / (2 * ell)) / (Ls / (2 * ell)) := by
  have hder : HasDerivAt (fun z ↦ Gs * ell ^ 2 / Ds * (1 - cosh ((z - Ls / 2) / ell) / cosh (Ls / (2 * ell)))) _ 0 :=
    (((((hasDerivAt_id' _).sub_const (Ls / 2)).div_const ell).cosh.div_const (cosh (Ls / (2 * ell)))).const_sub 1).const_mul (Gs * ell ^ 2 / Ds)
  rw [hder.deriv]
  simp only [Real.sinh_eq, Real.cosh_eq, Real.tanh_eq_sinh_div_cosh]
  field_simp
  ring

end RadicalAdditionAndDiffusiveLossBetween
